import Mathlib

/-!
# Steady oxygen profile and flux in a thin silicon layer over a buried oxide

A buried oxide dissolves during annealing as oxygen diffuses through the silicon layer above it. Diffusion is taken to be one-dimensional and quasi-steady, and the layer thickness constant. The oxygen concentration equals the solubility in silicon at the oxide interface and is zero at the oxide-free outer surface.

Lq is the thickness of the silicon layer, Cq the oxygen solubility in silicon, and Dq the oxygen diffusivity in silicon; all are positive. The coordinate z is the distance from the oxide interface (z = 0) toward the outer surface (z = Lq). The theorems take the linear steady concentration profile C(z) = Cq·(1 − z/Lq) as given. By Fick's law, the outward oxygen flux is −Dq·dC/dz.
-/

open Real

namespace SteadyOxygenProfileAndFluxIn

/-- At the oxide interface, z = 0, the linear oxygen profile equals the solubility Cq. -/
theorem concentration_at_oxide_eq_solubility (Lq Cq : ℝ) (hLq : 0 < Lq) (hCq : 0 < Cq) :
    Cq * (1 - 0 / Lq) = Cq := by
  ring

/-- At the outer surface, z = Lq, the linear oxygen profile vanishes. -/
theorem concentration_at_outer_surface_eq_zero (Lq Cq : ℝ) (hLq : 0 < Lq) (hCq : 0 < Cq) :
    Cq * (1 - Lq / Lq) = 0 := by
  field_simp
  ring

/-- At any z > 0, the outward oxygen flux −Dq·dC/dz of the linear profile equals Dq·Cq/Lq, independent of z. -/
theorem outward_flux_of_linear_profile (z Lq Dq Cq : ℝ) (hz : 0 < z) (hLq : 0 < Lq) (hDq : 0 < Dq) (hCq : 0 < Cq) :
    (-Dq) * deriv (fun z ↦ Cq * (1 - z / Lq)) z = Dq * Cq / Lq := by
  have hder : HasDerivAt (fun z ↦ Cq * (1 - z / Lq)) _ z :=
    (((hasDerivAt_id' _).div_const Lq).const_sub 1).const_mul Cq
  rw [hder.deriv]
  ring

end SteadyOxygenProfileAndFluxIn
